import Mathlib

/-!
# Energy relaxation and face means of temperature in an electron energy-transport model

Conduction electrons obey Boltzmann statistics in a parabolic band and exchange energy with a lattice at constant temperature T_L. Their density is n and their temperature T_n; th = k_B·T_n and thL = k_B·T_L. With a constant relaxation time tau, they pass the power W = 3n(th − thL)/(2·tau) per volume to the lattice. The free energy is carrier energy plus electrostatic energy minus T_L times carrier entropy. Energy relaxation contributes the density −W(1 − thL/th) to its rate of change.

In a one-dimensional finite-volume scheme, two adjacent cells a and b have electron densities na, nb and kinetic-energy densities wa, wb. Their electron temperatures times k_B are tha = 2·wa/(3·na) and thb = 2·wb/(3·nb). All densities, temperatures and the relaxation time are positive.
-/

open Real

namespace EnergyRelaxationAndFaceMeansOf

/-- The contribution −W(1 − thL/th) of energy relaxation to the rate of change of the free energy per volume equals −3n(th − thL)²/(2·tau·th). -/
theorem relaxation_free_energy_rate_eq_neg_square (n th thL tau : ℝ) (hn : 0 < n) (hth : 0 < th) (hthL : 0 < thL) (htau : 0 < tau) :
    (-3) * n * (th - thL) / (2 * tau) * (1 - thL / th) = (-3) * n * (th - thL) ^ 2 / (2 * tau * th) := by
  field_simp

/-- For two adjacent cells, the arithmetic mean of 1/tha and 1/thb exceeds the inverse of the mean ⟨θ⟩ = (tha + thb)/2 by (thb − tha)²/(4·tha·thb·⟨θ⟩). -/
theorem mean_inverse_temperature_sub_inverse_mean_temperature (na nb wa wb tha thb : ℝ) (hna : 0 < na) (hnb : 0 < nb) (hwa : 0 < wa) (hwb : 0 < wb)
    (etha : tha = 2 * wa / (3 * na)) (ethb : thb = 2 * wb / (3 * nb)) :
    (1 / tha + 1 / thb) / 2 - 2 / (tha + thb) = (thb - tha) ^ 2 / (4 * tha * thb * (tha + thb) / 2) := by
  subst ethb etha
  field_simp
  ring

end EnergyRelaxationAndFaceMeansOf
